import Mathlib

/-!
# Spin recoupling with an auxiliary electron, and spin–orbit levels of bismuth 6p³

Spin-dependent matrix elements can be expressed through spin-free generators by adding one electron, with spin operator s_g, in an auxiliary orbital. Parent states of spin S (ket) and S+1 (bra) are each coupled with it to total spin S+½. For a spin vector U of the parent electrons, the element of U·s_g divided by the reduced element of U is the coefficient c_{S+1} (Wigner–Eckart convention: Clebsch–Gordan coefficient over √(2S′+1), S′ the bra spin). Below, s is S and k1 is c_{S+1}.

Bismuth 6p³ is modelled as an isolated shell with spin–orbit coupling ζ Σ lᵢ·sᵢ and term energies 0, 9F₂, 15F₂ for ⁴S, ²D, ²P, where F₂ is the quadrupole Slater integral. Its J = 3/2 energies ε are taken to obey ε(ε−9F₂)(ε−15F₂) − (9/4)ζ²ε + 9F₂ζ² = 0. Below, x is ε and z is ζ.
-/

open Real

namespace SpinRecouplingWithAnAuxiliaryElectron

/-- For S > 0, the two-term expression −[√(S+1) + 1/(2√(S+1))]/(2S+3) for the recoupling coefficient c_{S+1} equals −1/(2√(S+1)). -/
theorem spin_raising_recoupling_coefficient_simplifies (s k1 : ℝ) (hs : 0 < s) (ek1 : k1 = (-1) / (2 * √(s + 1))) :
    (-(√(s + 1) + 1 / (2 * √(s + 1)))) / (2 * s + 3) = k1 := by
  subst ek1
  field_simp
  rw [Real.sq_sqrt (by positivity)]
  ring

/-- For F₂ = 0 and ζ > 0, the J = 3/2 secular cubic factorises as (ε + 2ζ − ζ/2)·ε·(ε − 3ζ/2), so its roots are −3ζ/2, 0 and 3ζ/2. -/
theorem p3_secular_cubic_factorises_without_repulsion (z x : ℝ) (hz : 0 < z) :
    x * (x - 9 * 0) * (x - 15 * 0) - 9 * z ^ 2 * x / 4 + 9 * 0 * z ^ 2 = (x + 2 * z - z / 2) * x * (x - 3 * z / 2) := by
  ring

end SpinRecouplingWithAnAuxiliaryElectron
